import Mathlib

/-!
# Ward–Dutton drain charge of a nanosheet transistor from weak to strong inversion

An undoped n-channel nanosheet transistor has perimeter W, gate length L and gate capacitance per area C. Assume uniform potential over each cross-section, Boltzmann statistics, a gradual channel, constant-mobility drift-diffusion and quasi-static operation. With thermal voltage U_T = kT/e, qq is the magnitude of the electron charge per gate area divided by 2CU_T. It obeys 2·qq + ln qq = v, where v = (V_G − V_T − V)/U_T contains the gate voltage, threshold voltage and electron quasi-Fermi potential. The symbols xs and xd are qq + 1/2 at source and drain; (qq + 1/2)² varies linearly along the channel. The symbol fD is the normalized Ward–Dutton drain charge −Q_D/(2WLCU_T), the integral of ξ·qq over fractional position ξ from source (0) to drain (1). Integration, taken as given here, yields fD + 1/4 = (2/15)(2xs⁵ − 5xs²xd³ + 3xd⁵)/(xs² − xd²)² for xs ≠ xd.
-/

open Real

namespace WardDuttonDrainChargeOfA

/-- For positive xs and xd, let fD be given by the closed form (2/15)(3xd³ + 6xd²xs + 4xd·xs² + 2xs³)/(xs + xd)² − 1/4. Then (fD + 1/4)(xs² − xd²)² equals (2/15)(2xs⁵ − 5xs²xd³ + 3xd⁵), the numerator of the integrated drain-charge expression. -/
theorem drain_charge_closed_form_times_denominator (xs xd fD : ℝ) (hxs : 0 < xs) (hxd : 0 < xd)
    (efD : fD = 2 / 15 * (3 * xd ^ 3 + 6 * xd ^ 2 * xs + 4 * xd * xs ^ 2 + 2 * xs ^ 3) / (xs + xd) ^ 2 - 1 / 4) :
    2 / 15 * (2 * xs ^ 5 - 5 * xs ^ 2 * xd ^ 3 + 3 * xd ^ 5) = (fD + 1 / 4) * (xs ^ 2 - xd ^ 2) ^ 2 := by
  subst efD
  field_simp
  ring

/-- At zero drain bias, where xs = xd = qq + 1/2 with qq > 0, the closed form for the normalized drain charge equals qq/2. -/
theorem drain_charge_closed_form_at_zero_drain_bias (qq : ℝ) (hqq : 0 < qq) :
    2 / 15 * (3 * (qq + 1 / 2) ^ 3 + 6 * (qq + 1 / 2) ^ 2 * (qq + 1 / 2) + 4 * (qq + 1 / 2) * (qq + 1 / 2) ^ 2 + 2 * (qq + 1 / 2) ^ 3) / (qq + 1 / 2 + (qq + 1 / 2)) ^ 2 - 1 / 4 = qq / 2 := by
  field_simp
  ring

/-- For qq > 0, the reciprocal of the derivative of the normalized voltage v = 2·qq + ln qq with respect to the normalized charge qq equals qq/(2·qq + 1). The derivative is assumed to be nonzero. -/
theorem reciprocal_slope_of_charge_control_relation (qq : ℝ) (hqq : 0 < qq) (hne : deriv (fun qq ↦ 2 * qq + log qq) qq ≠ 0) :
    1 / deriv (fun qq ↦ 2 * qq + log qq) qq = qq / (2 * qq + 1) := by
  have hder : HasDerivAt (fun qq ↦ 2 * qq + log qq) _ qq :=
    ((hasDerivAt_id' _).const_mul 2).fun_add ((hasDerivAt_id' _).log (by positivity))
  rw [hder.deriv]
  field_simp

end WardDuttonDrainChargeOfA
